import Mathlib

/-!
# Hole trapping and recombination in a tunnel oxide

Electrons injected into a tunnel oxide create holes by impact ionisation, and these drift back through a sheet of traps. The field is taken as uniform and unaffected by trapped charge. P is the number of holes created per injected electron, held constant, and M is the number of traps per area. With p trapped holes per area, a crossing hole is captured with probability sp·(M − p), and a crossing electron recombines with probability sn·p. The net trapping rate per injected electron is therefore sp·P·(M − p) − sn·p.

The number of electrons injected per area is n. At constant current density J (taken positive), it is J·tau/q after time tau, where q is the positive elementary charge. psol and ptime are the trapped holes per area given by an explicit saturating exponential, at n and at tau respectively.
-/

open Real

namespace HoleTrappingAndRecombinationInA

/-- When every trap holds a hole, the net trapping rate per injected electron equals −sn·M, the recombination term alone. -/
theorem net_trapping_rate_at_full_occupation (sp sn P M : ℝ) (hsp : 0 < sp) (hsn : 0 < sn) (hP : 0 < P) (hM : 0 < M) :
    sp * P * (M - M) - sn * M = (-sn) * M := by
  ring

/-- The derivative of the saturating exponential with respect to the number of electrons injected per area equals hole capture minus recombination. -/
theorem saturating_exponential_satisfies_rate_equation (n sp sn P M psol : ℝ) (hn : 0 < n) (hsp : 0 < sp) (hsn : 0 < sn) (hP : 0 < P)
    (hM : 0 < M)
    (epsol : psol = M * sp * P / (sp * P + sn) * (1 - exp ((-(sp * P + sn)) * n))) :
    deriv (fun n ↦ M * sp * P / (sp * P + sn) * (1 - exp ((-(sp * P + sn)) * n))) n = sp * P * (M - psol) - sn * psol := by
  subst epsol
  have hder : HasDerivAt (fun n ↦ M * sp * P / (sp * P + sn) * (1 - exp ((-(sp * P + sn)) * n))) _ n :=
    (((hasDerivAt_id' _).const_mul (-(sp * P + sn))).exp.const_sub 1).const_mul (M * sp * P / (sp * P + sn))
  rw [hder.deriv]
  field_simp
  ring

/-- The saturating exponential gives zero trapped holes per area when no electrons have been injected. -/
theorem trapped_holes_zero_before_injection (sp sn P M : ℝ) (hsp : 0 < sp) (hsn : 0 < sn) (hP : 0 < P) (hM : 0 < M) :
    M * sp * P / (sp * P + sn) * (1 - exp ((-(sp * P + sn)) * 0)) = 0 := by
  norm_num

/-- At constant current density, the time derivative of the trapped holes per area given by the saturating exponential is J/q times the net trapping rate per injected electron. -/
theorem trapping_rate_in_time_at_constant_current (q J tau sp sn P M ptime : ℝ) (hq : 0 < q) (hJ : 0 < J) (htau : 0 < tau) (hsp : 0 < sp)
    (hsn : 0 < sn) (hP : 0 < P) (hM : 0 < M)
    (eptime : ptime = M * sp * P / (sp * P + sn) * (1 - exp ((-(sp * P + sn)) * (J * tau / q)))) :
    deriv (fun tau ↦ M * sp * P / (sp * P + sn) * (1 - exp ((-(sp * P + sn)) * (J * tau / q)))) tau = J / q * (sp * P * (M - ptime) - sn * ptime) := by
  subst eptime
  have hder : HasDerivAt (fun tau ↦ M * sp * P / (sp * P + sn) * (1 - exp ((-(sp * P + sn)) * (J * tau / q)))) _ tau :=
    (((((hasDerivAt_id' _).const_mul J).div_const q).const_mul (-(sp * P + sn))).exp.const_sub 1).const_mul (M * sp * P / (sp * P + sn))
  rw [hder.deriv]
  field_simp
  ring

end HoleTrappingAndRecombinationInA
